import Mathlib

/-!
# Waste heat of a coolant stream: effect of the return temperature

A liquid coolant enters at the absolute supply temperature xs, gives up heat and leaves at the absolute return temperature xr. The liquid is incompressible, with constant specific heat and constant pressure; pump work and changes of kinetic and potential energy are neglected. The surroundings are a reservoir at the constant absolute temperature xo.

The entropic mean temperature of the stream is the heat it gives up divided by the entropy it gives up, (xs − xr)/log(xs/xr). The exergy of the heat is the largest work obtainable from it with the surroundings as the only other heat partner. Per unit of heat capacity rate (mass flow times specific heat), the exergy rate is xs − xr − xo·log(xs/xr), a quantity in kelvin. The derivatives are taken with respect to xr, with xs and xo held fixed.
-/

open Real

namespace WasteHeatOfACoolantStream

/-- The derivative of the reciprocal entropic mean temperature with respect to the return temperature is that reciprocal minus the reciprocal return temperature, divided by the temperature drop xs − xr. -/
theorem deriv_inv_entropic_mean_temperature_wrt_return (xs xr : ℝ) (hxs : 0 < xs) (hxr : 0 < xr) (hne : xs - xr ≠ 0) :
    deriv (fun xr ↦ log (xs / xr) / (xs - xr)) xr = (log (xs / xr) / (xs - xr) - 1 / xr) / (xs - xr) := by
  have hder : HasDerivAt (fun xr ↦ log (xs / xr) / (xs - xr)) _ xr :=
    (((hasDerivAt_const _ xs).fun_div (hasDerivAt_id' _) (by positivity)).log (by positivity)).fun_div ((hasDerivAt_id' _).const_sub xs) hne
  rw [hder.deriv]
  field_simp
  ring

/-- The derivative of the exergy rate per unit of heat capacity rate with respect to the return temperature is minus the Carnot factor 1 − xo/xr between the return temperature and the surroundings. -/
theorem deriv_exergy_wrt_return_eq_neg_carnot_factor (xs xr xo : ℝ) (hxs : 0 < xs) (hxr : 0 < xr) (hxo : 0 < xo) :
    deriv (fun xr ↦ xs - xr - xo * log (xs / xr)) xr = -(1 - xo / xr) := by
  have hder : HasDerivAt (fun xr ↦ xs - xr - xo * log (xs / xr)) _ xr :=
    ((hasDerivAt_id' _).const_sub xs).fun_sub ((((hasDerivAt_const _ xs).fun_div (hasDerivAt_id' _) (by positivity)).log (by positivity)).const_mul xo)
  rw [hder.deriv]
  field_simp
  ring

end WasteHeatOfACoolantStream
